import Mathlib

/-!
# Charge-sharing droop: reservoir sizing and sensitivities to the measured droops

A discharged gate cluster of capacitance p is connected to a charged reservoir, and the two share their charge until their voltages are equal. The capacitances are constant, and the total charge is conserved. The fractional droop is the fall of the reservoir voltage divided by its initial value, which equals p/(p + reservoir capacitance).

The droop is d0 with the original reservoir alone and d1 after a bank of known capacitance b, charged beforehand to the same initial voltage, has been added to it. From d0, d1 and b one infers the capacitances of the cluster and the original reservoir, the droop with two such banks, and the capacitance to add for a chosen fractional droop x. The derivatives give the sensitivities of these quantities to d0 and d1.
-/

open Real

namespace ChargeSharingDroopReservoirSizingAnd

/-- With a reservoir of capacitance p(1 − x)/x, the fractional droop p/(p + reservoir capacitance) equals x. -/
theorem droop_eq_target_of_reservoir_capacitance (p x : ℝ) (hp : 0 < p) (hx : 0 < x) (hne : p + p * (1 - x) / x ≠ 0) :
    p / (p + p * (1 - x) / x) = x := by
  field_simp
  ring

/-- The inferred cluster capacitance b·d0·d1/(d0 − d1) has the derivative −b·d1²/(d0 − d1)² with respect to d0, the droop without a bank. -/
theorem deriv_cluster_capacitance_wrt_droop_without_bank (b d0 d1 : ℝ) (hb : 0 < b) (hd0 : 0 < d0) (hd1 : 0 < d1) (hne : d0 - d1 ≠ 0)
    (hne1 : (d0 - d1) ^ 2 ≠ 0) :
    deriv (fun d0 ↦ b * d0 * d1 / (d0 - d1)) d0 = (-b) * d1 ^ 2 / (d0 - d1) ^ 2 := by
  have hder : HasDerivAt (fun d0 ↦ b * d0 * d1 / (d0 - d1)) _ d0 :=
    (((hasDerivAt_id' _).const_mul b).mul_const d1).fun_div ((hasDerivAt_id' _).sub_const d1) hne
  rw [hder.deriv]
  ring

/-- The inferred cluster capacitance b·d0·d1/(d0 − d1) has the derivative b·d0²/(d0 − d1)² with respect to d1, the droop with one bank. -/
theorem deriv_cluster_capacitance_wrt_droop_with_one_bank (b d0 d1 : ℝ) (hb : 0 < b) (hd0 : 0 < d0) (hd1 : 0 < d1) (hne : d0 - d1 ≠ 0)
    (hne1 : (d0 - d1) ^ 2 ≠ 0) :
    deriv (fun d1 ↦ b * d0 * d1 / (d0 - d1)) d1 = b * d0 ^ 2 / (d0 - d1) ^ 2 := by
  have hder : HasDerivAt (fun d1 ↦ b * d0 * d1 / (d0 - d1)) _ d1 :=
    ((hasDerivAt_id' _).const_mul (b * d0)).fun_div ((hasDerivAt_id' _).const_sub d0) hne
  rw [hder.deriv]
  ring

/-- The inferred capacitance of the original reservoir, b·d1(1 − d0)/(d0 − d1), has the derivative −b·d1(1 − d1)/(d0 − d1)² with respect to d0, the droop without a bank. -/
theorem deriv_reservoir_capacitance_wrt_droop_without_bank (b d0 d1 : ℝ) (hb : 0 < b) (hd0 : 0 < d0) (hd1 : 0 < d1) (hne : d0 - d1 ≠ 0)
    (hne1 : (d0 - d1) ^ 2 ≠ 0) :
    deriv (fun d0 ↦ b * d1 * (1 - d0) / (d0 - d1)) d0 = (-b) * d1 * (1 - d1) / (d0 - d1) ^ 2 := by
  have hder : HasDerivAt (fun d0 ↦ b * d1 * (1 - d0) / (d0 - d1)) _ d0 :=
    (((hasDerivAt_id' _).const_sub 1).const_mul (b * d1)).fun_div ((hasDerivAt_id' _).sub_const d1) hne
  rw [hder.deriv]
  ring

/-- The inferred capacitance of the original reservoir, b·d1(1 − d0)/(d0 − d1), has the derivative b·d0(1 − d0)/(d0 − d1)² with respect to d1, the droop with one bank. -/
theorem deriv_reservoir_capacitance_wrt_droop_with_one_bank (b d0 d1 : ℝ) (hb : 0 < b) (hd0 : 0 < d0) (hd1 : 0 < d1) (hne : d0 - d1 ≠ 0)
    (hne1 : (d0 - d1) ^ 2 ≠ 0) :
    deriv (fun d1 ↦ b * d1 * (1 - d0) / (d0 - d1)) d1 = b * d0 * (1 - d0) / (d0 - d1) ^ 2 := by
  have hder : HasDerivAt (fun d1 ↦ b * d1 * (1 - d0) / (d0 - d1)) _ d1 :=
    (((hasDerivAt_id' _).const_mul b).mul_const (1 - d0)).fun_div ((hasDerivAt_id' _).const_sub d0) hne
  rw [hder.deriv]
  ring

/-- The predicted fractional droop with two banks, d0·d1/(2d0 − d1), has the derivative −d1²/(2d0 − d1)² with respect to d0, the droop without a bank. -/
theorem deriv_two_bank_droop_wrt_droop_without_bank (d0 d1 : ℝ) (hd0 : 0 < d0) (hd1 : 0 < d1) (hne : 2 * d0 - d1 ≠ 0)
    (hne1 : (2 * d0 - d1) ^ 2 ≠ 0) :
    deriv (fun d0 ↦ d0 * d1 / (2 * d0 - d1)) d0 = (-d1 ^ 2) / (2 * d0 - d1) ^ 2 := by
  have hder : HasDerivAt (fun d0 ↦ d0 * d1 / (2 * d0 - d1)) _ d0 :=
    ((hasDerivAt_id' _).mul_const d1).fun_div (((hasDerivAt_id' _).const_mul 2).sub_const d1) hne
  rw [hder.deriv]
  ring

/-- The predicted fractional droop with two banks, d0·d1/(2d0 − d1), has the derivative 2d0²/(2d0 − d1)² with respect to d1, the droop with one bank. -/
theorem deriv_two_bank_droop_wrt_droop_with_one_bank (d0 d1 : ℝ) (hd0 : 0 < d0) (hd1 : 0 < d1) (hne : 2 * d0 - d1 ≠ 0)
    (hne1 : (2 * d0 - d1) ^ 2 ≠ 0) :
    deriv (fun d1 ↦ d0 * d1 / (2 * d0 - d1)) d1 = 2 * d0 ^ 2 / (2 * d0 - d1) ^ 2 := by
  have hder : HasDerivAt (fun d1 ↦ d0 * d1 / (2 * d0 - d1)) _ d1 :=
    ((hasDerivAt_id' _).const_mul d0).fun_div ((hasDerivAt_id' _).const_sub (2 * d0)) hne
  rw [hder.deriv]
  ring

/-- The capacitance to add for a fractional droop x, b·d1(d0 − x)/(x(d0 − d1)), has the derivative b·d1(x − d1)/(x(d0 − d1)²) with respect to d0, the droop without a bank. -/
theorem deriv_added_capacitance_wrt_droop_without_bank (b d0 d1 x : ℝ) (hb : 0 < b) (hd0 : 0 < d0) (hd1 : 0 < d1) (hx : 0 < x)
    (hne : x * (d0 - d1) ≠ 0) (hne1 : x * (d0 - d1) ^ 2 ≠ 0) :
    deriv (fun d0 ↦ b * d1 * (d0 - x) / (x * (d0 - d1))) d0 = b * d1 * (x - d1) / (x * (d0 - d1) ^ 2) := by
  have hder : HasDerivAt (fun d0 ↦ b * d1 * (d0 - x) / (x * (d0 - d1))) _ d0 :=
    (((hasDerivAt_id' _).sub_const x).const_mul (b * d1)).fun_div (((hasDerivAt_id' _).sub_const d1).const_mul x) hne
  rw [hder.deriv]
  field_simp
  ring

/-- The capacitance to add for a fractional droop x, b·d1(d0 − x)/(x(d0 − d1)), has the derivative b·d0(d0 − x)/(x(d0 − d1)²) with respect to d1, the droop with one bank. -/
theorem deriv_added_capacitance_wrt_droop_with_one_bank (b d0 d1 x : ℝ) (hb : 0 < b) (hd0 : 0 < d0) (hd1 : 0 < d1) (hx : 0 < x)
    (hne : x * (d0 - d1) ≠ 0) (hne1 : x * (d0 - d1) ^ 2 ≠ 0) :
    deriv (fun d1 ↦ b * d1 * (d0 - x) / (x * (d0 - d1))) d1 = b * d0 * (d0 - x) / (x * (d0 - d1) ^ 2) := by
  have hder : HasDerivAt (fun d1 ↦ b * d1 * (d0 - x) / (x * (d0 - d1))) _ d1 :=
    (((hasDerivAt_id' _).const_mul b).mul_const (d0 - x)).fun_div (((hasDerivAt_id' _).const_sub d0).const_mul x) hne
  rw [hder.deriv]
  field_simp
  ring

end ChargeSharingDroopReservoirSizingAnd
